import Mathlib

/-!
# Channel charge of a delta-doped transistor: response to donor charge and plane depth

In a modulation-doped transistor, a plane of donors lies in the barrier between gate and channel. All donors are ionized, the barrier holds no mobile electrons, the interface has no fixed charge, the buffer has neither net charge nor field, and barrier and channel share the permittivity ep. P is the donor charge per area, z the depth of the plane below the gate, and b the distance from the plane to the channel interface. g is the gate voltage minus the gate barrier height in volts plus the conduction-band offset divided by the elementary charge q; it is taken as positive. The Fermi level lies above the channel's band edge at the interface by q·D/ep times the magnitude of the channel's electron charge per area, where D is a fixed length. That magnitude is (ep·g + P·z)/(z + b + D).
-/

open Real

namespace ChannelChargeOfADeltaDoped

/-- The derivative of the magnitude of the channel charge per area with respect to the donor charge per area, with all else fixed, is z/(z + b + D). -/
theorem deriv_channel_charge_magnitude_wrt_donor_charge (P z b D ep g : ℝ) (hP : 0 < P) (hz : 0 < z) (hb : 0 < b) (hD : 0 < D) (hep : 0 < ep)
    (hg : 0 < g) :
    deriv (fun P ↦ (ep * g + P * z) / (z + b + D)) P = z / (z + b + D) := by
  have hder : HasDerivAt (fun P ↦ (ep * g + P * z) / (z + b + D)) _ P :=
    (((hasDerivAt_id' _).mul_const z).const_add (ep * g)).div_const (z + b + D)
  rw [hder.deriv]
  ring

/-- The derivative of the magnitude of the channel charge per area with respect to the depth of the donor plane, with the distance from plane to channel and all else fixed, is the donor charge per area minus that magnitude, divided by z + b + D. -/
theorem deriv_channel_charge_magnitude_wrt_plane_depth_at_fixed_spacer (P z b D ep g : ℝ) (hP : 0 < P) (hz : 0 < z) (hb : 0 < b) (hD : 0 < D) (hep : 0 < ep)
    (hg : 0 < g) :
    deriv (fun z ↦ (ep * g + P * z) / (z + b + D)) z = (P - (ep * g + P * z) / (z + b + D)) / (z + b + D) := by
  have hder : HasDerivAt (fun z ↦ (ep * g + P * z) / (z + b + D)) _ z :=
    (((hasDerivAt_id' _).const_mul P).const_add (ep * g)).fun_div (((hasDerivAt_id' _).add_const b).add_const D) (by positivity)
  rw [hder.deriv]
  field_simp

end ChannelChargeOfADeltaDoped
